import Mathlib

/-!
# Thermodynamic factor and collective diffusion in a mean-field adatom layer

Sulfur on Mo(110) is modelled as a disordered lattice layer at temperature T, with at most one adatom per site and uncorrelated occupations. In the theorems, q is the coverage (adatoms per site, physically 0 < q < 1) and u = W/(k_B T), where W·q is the mean-field interaction energy of an adatom; u > 0 means repulsion. Up to a coverage-independent term, the chemical potential divided by k_B T is u·q + log(q/(1 − q)). The thermodynamic factor Φ is q times its derivative with respect to q at fixed T. The collective diffusion coefficient is D_c = Φ·D_J, with the centre-of-mass jump coefficient D_J = ½a²Γ(1 − q) along [001]. Here a is the cube edge of the bcc lattice, Γ the jump rate to a given empty neighbour, and 1 − q the site-blocking factor.
-/

open Real

namespace ThermodynamicFactorAndCollectiveDiffusionIn

/-- For repulsion (u > 0) and coverage q > 0 with q ≠ 1, the thermodynamic factor, q times the derivative of u·q + log(q/(1 − q)) with respect to q, equals 1/(1 − q) + u·q. -/
theorem thermodynamic_factor_from_chemical_potential (q u : ℝ) (hq : 0 < q) (hu : 0 < u) (hne : 1 - q ≠ 0) :
    q * deriv (fun q ↦ u * q + log (q / (1 - q))) q = 1 / (1 - q) + u * q := by
  have hder : HasDerivAt (fun q ↦ u * q + log (q / (1 - q))) _ q :=
    ((hasDerivAt_id' _).const_mul u).fun_add (((hasDerivAt_id' _).fun_div ((hasDerivAt_id' _).const_sub 1) hne).log (by positivity))
  rw [hder.deriv]
  field_simp
  ring

/-- For repulsion (u > 0) and coverage q > 0 with q ≠ 1, the site-blocking factor 1 − q times the thermodynamic factor 1/(1 − q) + u·q equals 1 + u·q·(1 − q). -/
theorem site_blocking_times_thermodynamic_factor (q u : ℝ) (hq : 0 < q) (hu : 0 < u) (hne : 1 - q ≠ 0) :
    (1 - q) * (1 / (1 - q) + u * q) = 1 + u * q * (1 - q) := by
  field_simp

end ThermodynamicFactorAndCollectiveDiffusionIn
